import Mathlib

/-!
# In-plane expansion and bending moment of a laminate of tin grains with crossed c axes

A flat, linearly elastic stack with no net in-plane force consists of equally many tetragonal tin grains of types A and B, each a layer of thickness t. Each has its c axis and one a axis in the layer plane, with c along x in A and along y in B. A uniform temperature change produces the stress sg along c and −sg along the in-plane a axis.

s11 and s33 are the compliances along a and c, s13 is their coupling, and Ds = s11 + s33 − 2·s13. The thermal expansion coefficients are aa along a, ac along c, and apar for the stack in its plane. For n alternating pairs, A above B, the total thickness is 2·n·t, and the bending moment per unit length from the stress along x is n·sg·t². This moment and the weighted formula for apar are taken as given.
-/

open Real

namespace InPlaneExpansionAndBendingMoment

/-- For positive s11 and s33 and nonzero Ds, the in-plane expansion coefficient ((s11 − s13)·ac + (s33 − s13)·aa)/Ds equals the c-axis coefficient ac minus (s33 − s13)/Ds times the expansion anisotropy ac − aa. -/
theorem in_plane_expansion_eq_c_axis_expansion_sub_anisotropy_term (s11 s33 s13 aa ac Ds apar : ℝ) (hs11 : 0 < s11) (hs33 : 0 < s33) (hne : Ds ≠ 0)
    (eDs : Ds = s11 + s33 - 2 * s13)
    (eapar : apar = ((s11 - s13) * ac + (s33 - s13) * aa) / Ds) :
    apar = ac - (s33 - s13) * (ac - aa) / Ds := by
  subst eapar eDs
  grind

/-- For positive t and n, the bending moment per unit length n·sg·t² of an alternating stack equals sg·h²/(4·n), where h = 2·n·t is the total thickness. -/
theorem alternating_stack_moment_in_terms_of_total_thickness (t sg n : ℝ) (ht : 0 < t) (hn : 0 < n) :
    n * sg * t ^ 2 = sg * (2 * n * t) ^ 2 / (4 * n) := by
  field_simp
  ring

end InPlaneExpansionAndBendingMoment
